import Mathlib

/-!
# Novolac molar mass and the formaldehyde-to-cresol ratio

A novolac is made from m-cresol and formaldehyde at the molar ratio x of formaldehyde to cresol, with 0 < x < 1. Every formaldehyde forms one methylene bridge between two cresol units and releases one water molecule. No bridge closes a ring of units. Free cresol counts as a resin molecule; water does not.

Here ms is the molar mass of m-cresol, ws that of water, and bs the net mass gained per mole of bridges (the molar mass of formaldehyde minus ws). One mole of cresol gives 1 − x moles of resin molecules with total mass ms + x·bs, so the number-average molar mass is Mₙ = (ms + x·bs)/(1 − x).

A faulty formula adds the released water's mass, x·ws, to the resin mass while keeping the amount of molecules at 1 − x. Its error relative to the correct Mₙ is x·ws/(ms + x·bs).
-/

open Real

namespace NovolacMolarMassAndTheFormaldehyde

/-- The derivative of the number-average molar mass (ms + x·bs)/(1 − x) with respect to the feed ratio x is (ms + bs)/(1 − x)². -/
theorem deriv_number_average_molar_mass_wrt_feed_ratio (x ms bs : ℝ) (hx : 0 < x) (hms : 0 < ms) (hbs : 0 < bs) (hne : 1 - x ≠ 0)
    (hne1 : (1 - x) ^ 2 ≠ 0) :
    deriv (fun x ↦ (ms + x * bs) / (1 - x)) x = (ms + bs) / (1 - x) ^ 2 := by
  have hder : HasDerivAt (fun x ↦ (ms + x * bs) / (1 - x)) _ x :=
    (((hasDerivAt_id' _).mul_const bs).const_add ms).fun_div ((hasDerivAt_id' _).const_sub 1) hne
  rw [hder.deriv]
  ring

/-- The derivative of the faulty formula's relative error x·ws/(ms + x·bs) with respect to the feed ratio x is ms·ws/(ms + x·bs)². -/
theorem deriv_relative_molar_mass_error_wrt_feed_ratio (x ms ws bs : ℝ) (hx : 0 < x) (hms : 0 < ms) (hws : 0 < ws) (hbs : 0 < bs) :
    deriv (fun x ↦ x * ws / (ms + x * bs)) x = ms * ws / (ms + x * bs) ^ 2 := by
  have hder : HasDerivAt (fun x ↦ x * ws / (ms + x * bs)) _ x :=
    ((hasDerivAt_id' _).mul_const ws).fun_div (((hasDerivAt_id' _).mul_const bs).const_add ms) (by positivity)
  rw [hder.deriv]
  ring

end NovolacMolarMassAndTheFormaldehyde
